import Mathlib

/-!
# Hall density and Hall mobility of two parallel conducting layers in AlGaN/GaN

In an AlGaN/GaN heterostructure, a two-dimensional electron gas (layer 1) and an electron channel in the doped barrier (layer 2) conduct in parallel. Both see the same in-plane electric field, and their classical conductivity tensors add, each layer having a single mobility and unit Hall factor.

Here r = n₂/n₁ is the ratio of the sheet densities and q = μ₂/μ₁ that of the drift mobilities. The Hall density is n_H = 1/(e|R_H|), and the Hall mobility μ_H is the zero-field sheet conductance times |R_H|. At low field, n_H/n₁ = (1 + rq)²/(1 + rq²), called fn, and μ_H/μ₁ = (1 + rq²)/(1 + rq).

In a magnetic field B, with b = μ₁B, the model gives n₁/n_H = [1 + r(1 − q)²/((1 + rq)² + b²q²(1 + r)²)]/(1 + r).
-/

open Real

namespace HallDensityAndHallMobilityOf

/-- At fixed mobility ratio q, the derivative of the low-field μ_H/μ₁ with respect to the density ratio r is −q(1 − q) at r = 0. -/
theorem deriv_hall_mobility_density_ratio_at_zero (q : ℝ) (hq : 0 < q) (hne : 1 + 0 * q ≠ 0) :
    deriv (fun r ↦ (1 + r * q ^ 2) / (1 + r * q)) 0 = (-q) * (1 - q) := by
  have hder : HasDerivAt (fun r ↦ (1 + r * q ^ 2) / (1 + r * q)) _ 0 :=
    (((hasDerivAt_id' _).mul_const (q ^ 2)).const_add 1).fun_div (((hasDerivAt_id' _).mul_const q).const_add 1) (by positivity)
  rw [hder.deriv]
  ring

/-- At fixed density ratio r, the derivative of the low-field n_H/n₁ with respect to the mobility ratio q is 2r at q = 0. -/
theorem deriv_hall_density_mobility_ratio_at_zero (r : ℝ) (hr : 0 < r) (hne : 1 + r * 0 ^ 2 ≠ 0) :
    deriv (fun q ↦ (1 + r * q) ^ 2 / (1 + r * q ^ 2)) 0 = 2 * r := by
  have hder : HasDerivAt (fun q ↦ (1 + r * q) ^ 2 / (1 + r * q ^ 2)) _ 0 :=
    ((((hasDerivAt_id' _).const_mul r).const_add 1).fun_pow 2).fun_div ((((hasDerivAt_id' _).fun_pow 2).const_mul r).const_add 1) (by positivity)
  rw [hder.deriv]
  ring

/-- At fixed density ratio r, the derivative of the low-field μ_H/μ₁ with respect to the mobility ratio q is −r at q = 0. -/
theorem deriv_hall_mobility_mobility_ratio_at_zero (r : ℝ) (hr : 0 < r) (hne : 1 + r * 0 ≠ 0) :
    deriv (fun q ↦ (1 + r * q ^ 2) / (1 + r * q)) 0 = -r := by
  have hder : HasDerivAt (fun q ↦ (1 + r * q ^ 2) / (1 + r * q)) _ 0 :=
    ((((hasDerivAt_id' _).fun_pow 2).const_mul r).const_add 1).fun_div (((hasDerivAt_id' _).const_mul r).const_add 1) (by positivity)
  rw [hder.deriv]
  ring

/-- At fixed density ratio r, the derivative of the low-field n_H/n₁ with respect to the mobility ratio q is zero where the two layers have equal mobilities. -/
theorem deriv_hall_density_zero_at_equal_mobilities (r : ℝ) (hr : 0 < r) :
    deriv (fun q ↦ (1 + r * q) ^ 2 / (1 + r * q ^ 2)) 1 = 0 := by
  have hder : HasDerivAt (fun q ↦ (1 + r * q) ^ 2 / (1 + r * q ^ 2)) _ 1 :=
    ((((hasDerivAt_id' _).const_mul r).const_add 1).fun_pow 2).fun_div ((((hasDerivAt_id' _).fun_pow 2).const_mul r).const_add 1) (by positivity)
  rw [hder.deriv]
  ring

/-- At fixed density ratio r, the derivative of the low-field μ_H/μ₁ with respect to the mobility ratio q is r/(1 + r) where the two layers have equal mobilities. -/
theorem deriv_hall_mobility_at_equal_mobilities (r : ℝ) (hr : 0 < r) :
    deriv (fun q ↦ (1 + r * q ^ 2) / (1 + r * q)) 1 = r / (1 + r) := by
  have hder : HasDerivAt (fun q ↦ (1 + r * q ^ 2) / (1 + r * q)) _ 1 :=
    ((((hasDerivAt_id' _).fun_pow 2).const_mul r).const_add 1).fun_div (((hasDerivAt_id' _).const_mul r).const_add 1) (by positivity)
  rw [hder.deriv]
  field_simp
  ring

/-- At b = 0, the finite-field expression for the Hall density gives the low-field ratio n_H/n₁ = (1 + rq)²/(1 + rq²). -/
theorem finite_field_hall_density_at_zero_field (r q fn : ℝ) (hr : 0 < r) (hq : 0 < q)
    (hne : (1 + r * (1 - q) ^ 2 / ((1 + r * q) ^ 2 + 0 ^ 2 * q ^ 2 * (1 + r) ^ 2)) / (1 + r) ≠ 0)
    (hne1 : (1 + r * q) ^ 2 + 0 ^ 2 * q ^ 2 * (1 + r) ^ 2 ≠ 0)
    (efn : fn = (1 + r * q) ^ 2 / (1 + r * q ^ 2)) :
    1 / ((1 + r * (1 - q) ^ 2 / ((1 + r * q) ^ 2 + 0 ^ 2 * q ^ 2 * (1 + r) ^ 2)) / (1 + r)) = fn := by
  subst efn
  field_simp
  ring

/-- At b = (1 + rq)/(q(1 + r)), the amount by which (n₁ + n₂)/n_H exceeds 1 is half its zero-field value. -/
theorem hall_density_correction_half_at_crossover_field (r q : ℝ) (hr : 0 < r) (hq : 0 < q)
    (hne : (1 + r * q) ^ 2 + 0 ^ 2 * q ^ 2 * (1 + r) ^ 2 ≠ 0) :
    (1 + r) * ((1 + r * (1 - q) ^ 2 / ((1 + r * q) ^ 2 + ((1 + r * q) / (q * (1 + r))) ^ 2 * q ^ 2 * (1 + r) ^ 2)) / (1 + r)) - 1 = ((1 + r) * ((1 + r * (1 - q) ^ 2 / ((1 + r * q) ^ 2 + 0 ^ 2 * q ^ 2 * (1 + r) ^ 2)) / (1 + r)) - 1) / 2 := by
  field_simp
  ring

end HallDensityAndHallMobilityOf
